import Mathlib

/-!
# Soft-bounded flash weights: update rule and small-step memory lifetime

An array of y charge-trap cells stores normalised weights w between 0 and 1. Each update moves a cell up, w → w + g(1 − w), or down, w → w − gw, independently and with equal probability; g is the step size. One update writes a pattern of signs, which later updates erode. Charge loss and read noise are neglected. The pattern is read through the centred weights 2w − 1.

Starting from w, wp is the weight after an up write and wm the weight after a down write; wp1 and wm1 are their respective means after one further random update.

The lifetime is the number of updates after which the pattern's signal-to-noise ratio falls to 1. For g ≪ 1 it is approximately ln(2yg)/(2g), an expression taken as given here. In the theorems, log is the natural logarithm and y is treated as real.
-/

open Real

namespace SoftBoundedFlashWeightsUpdateRule

/-- An up move multiplies the centred weight 2w − 1 by 1 − g and adds g. -/
theorem up_move_in_centred_weight (g w : ℝ) (hg : 0 < g) (hw : 0 < w) :
    2 * (w + g * (1 - w)) - 1 = (1 - g) * (2 * w - 1) + g := by
  ring

/-- A down move multiplies the centred weight 2w − 1 by 1 − g and subtracts g. -/
theorem down_move_in_centred_weight (g w : ℝ) (hg : 0 < g) (hw : 0 < w) :
    2 * (w - g * w) - 1 = (1 - g) * (2 * w - 1) - g := by
  ring

/-- For two cells with the same starting weight, one written up and the other down, the mean weights differ by g(1 − g) after one further random update. -/
theorem mean_weight_gap_after_one_further_update (g w wm wm1 wp wp1 : ℝ) (hg : 0 < g) (hw : 0 < w) (ewm : wm = w - g * w)
    (ewm1 : wm1 = (wm + g * (1 - wm) + (wm - g * wm)) / 2) (ewp : wp = w + g * (1 - w))
    (ewp1 : wp1 = (wp + g * (1 - wp) + (wp - g * wp)) / 2) :
    wp1 - wm1 = g * (1 - g) := by
  subst ewp1 ewp ewm1 ewm
  ring

/-- For positive g and y, the derivative of the small-step lifetime expression ln(2yg)/(2g) with respect to the step size g, at fixed number of cells y, is [1 − ln(2yg)]/(2g²). -/
theorem derivative_of_small_step_lifetime (g y : ℝ) (hg : 0 < g) (hy : 0 < y) :
    deriv (fun g ↦ log (2 * y * g) / (2 * g)) g = (1 - log (2 * y * g)) / (2 * g ^ 2) := by
  have hder : HasDerivAt (fun g ↦ log (2 * y * g) / (2 * g)) _ g :=
    (((hasDerivAt_id' _).const_mul (2 * y)).log (by positivity)).fun_div ((hasDerivAt_id' _).const_mul 2) (by positivity)
  rw [hder.deriv]
  field_simp

end SoftBoundedFlashWeightsUpdateRule
